import Mathlib

/-!
# Feedforward of a noisy resist linewidth reading to the gate trim etch

A wafer's true resist linewidth deviates from its mean by x, and the metrology reads y = x + e. The deviation x and measuring error e have mean zero and variances U > 0 and M > 0. They are independent unless their covariance cv is given. The gate trim etch corrects for the fraction k (the gain) of the reading, leaving the remainder x − ky. Its mean square over wafers is taken as given: J = (1−k)²U + k²M, with the extra term −2k(1−k)·cv when x and e are correlated. Without correction, J = U. For independent Gaussian x and e, the joint density of x and y is proportional to exp[−½(x²/U + (y−x)²/M)]. In a two-valued example, the true deviation is ±s and the error is ±q.
-/

open Real

namespace FeedforwardOfANoisyResistLinewidth

/-- Averaged over the four equally weighted combinations of true deviation ±s and measuring error ±q, the squared remainder at gain k is (1−k)²s² + k²q². -/
theorem mean_square_remainder_for_two_valued_deviation_and_error (s q k : ℝ) (hs : 0 < s) (hq : 0 < q) :
    ((s - k * (s + q)) ^ 2 + (s - k * (s - q)) ^ 2 + ((-s) - k * ((-s) + q)) ^ 2 + ((-s) - k * ((-s) - q)) ^ 2) / 4 = (1 - k) ^ 2 * s ^ 2 + k ^ 2 * q ^ 2 := by
  ring

/-- The derivative of the mean square remainder (1−k)²U + k²M with respect to the gain k is 2[k(U+M) − U]. -/
theorem derivative_of_mean_square_remainder_in_gain (U M k : ℝ) (hU : 0 < U) (hM : 0 < M) :
    deriv (fun k ↦ (1 - k) ^ 2 * U + k ^ 2 * M) k = 2 * (k * (U + M) - U) := by
  have hder : HasDerivAt (fun k ↦ (1 - k) ^ 2 * U + k ^ 2 * M) _ k :=
    ((((hasDerivAt_id' _).const_sub 1).fun_pow 2).mul_const U).fun_add (((hasDerivAt_id' _).fun_pow 2).mul_const M)
  rw [hder.deriv]
  ring

/-- The mean square remainder at gain k minus its uncorrected value U equals k[k(U+M) − 2U]. -/
theorem mean_square_remainder_relative_to_no_correction (U M k J : ℝ) (hU : 0 < U) (hM : 0 < M) (eJ : J = (1 - k) ^ 2 * U + k ^ 2 * M) :
    J - U = k * (k * (U + M) - 2 * U) := by
  subst eJ
  ring

/-- The mean square remainder equals UM/(U+M) plus (U+M) times the squared distance of the gain k from U/(U+M). -/
theorem mean_square_remainder_expanded_about_best_gain (U M k J : ℝ) (hU : 0 < U) (hM : 0 < M) (eJ : J = (1 - k) ^ 2 * U + k ^ 2 * M) :
    J = U * M / (U + M) + (U + M) * (k - U / (U + M)) ^ 2 := by
  subst eJ
  field_simp
  ring

/-- For a positive covariance cv between true deviation and measuring error, the mean square remainder at the gain (U+cv)/(U+M+2cv) equals (UM − cv²)/(U+M+2cv). -/
theorem mean_square_remainder_with_correlated_error (U M cv : ℝ) (hU : 0 < U) (hM : 0 < M) (hcv : 0 < cv) :
    (1 - (U + cv) / (U + M + 2 * cv)) ^ 2 * U + ((U + cv) / (U + M + 2 * cv)) ^ 2 * M - 2 * ((U + cv) / (U + M + 2 * cv)) * (1 - (U + cv) / (U + M + 2 * cv)) * cv = (U * M - cv ^ 2) / (U + M + 2 * cv) := by
  field_simp
  ring

/-- The quadratic form x²/U + (y−x)²/M in the joint Gaussian exponent splits into two terms: the squared distance of the true deviation x from Uy/(U+M), divided by UM/(U+M), and the term y²/(U+M) in the reading alone. -/
theorem joint_gaussian_exponent_completed_square (U M x y : ℝ) (hU : 0 < U) (hM : 0 < M) :
    x ^ 2 / U + (y - x) ^ 2 / M = (x - U * y / (U + M)) ^ 2 * (U + M) / (U * M) + y ^ 2 / (U + M) := by
  field_simp
  ring

/-- Putting the variance of single readings, U+M, in place of U in the gain U/(U+M) gives (U+M)/(U+2M), which exceeds that gain by M²/[(U+M)(U+2M)]. -/
theorem gain_excess_from_using_variance_of_readings (U M : ℝ) (hU : 0 < U) (hM : 0 < M) :
    (U + M) / (U + 2 * M) - U / (U + M) = M ^ 2 / ((U + M) * (U + 2 * M)) := by
  field_simp
  ring

end FeedforwardOfANoisyResistLinewidth
